import Mathlib

/-!
# Hammer–Nørskov d-band energy and its slope in the band centre

A diatomic molecule with a filled 5σ level and an empty, doubly degenerate 2π level chemisorbs on a d metal. The d band is represented by one level at its centre, with filling g. Its couplings to 2π and 5σ are A and B, and the overlaps are a1 and a2. The couplings are Hamiltonian elements with the energy zero midway between the two levels of a pair. They are negative in the chemisorption model, but the theorems assume A and B positive, like the overlaps. D1 is the gap from the d level up to 2π, and D2 the gap from 5σ up to the d level. Where the band centre varies, it is x, the 2π energy is p and the 5σ energy is q, so the gaps are p − x and x − q. The d-band energy is the sum of the occupied level shifts, with occupations unchanged by the coupling.
-/

open Real

namespace HammerNRskovDBandEnergy

/-- The approximate level shifts −V²/Δ − VS (lower level) and V²/Δ − VS (upper level), weighted by the occupations of the two π pairs and the σ pair, add up to the Hammer–Nørskov formula for the d-band energy. -/
theorem sum_of_occupied_level_shifts_eq_hammer_norskov_energy (A B a1 a2 D1 D2 g : ℝ) (hA : 0 < A) (hB : 0 < B) (ha1 : 0 < a1) (ha2 : 0 < a2)
    (hD1 : 0 < D1) (hD2 : 0 < D2) (hg : 0 < g) :
    4 * g * ((-A ^ 2) / D1 - A * a1) + 2 * ((-B ^ 2) / D2 - B * a2 + g * (B ^ 2 / D2 - B * a2)) = (-4) * (g * A ^ 2 / D1 + g * a1 * A) - 2 * ((1 - g) * B ^ 2 / D2 + (1 + g) * a2 * B) := by
  ring

/-- The derivative of the Hammer–Nørskov energy with respect to the band centre x, at fixed filling, couplings and overlaps, is −4gA²/(p − x)² + 2(1 − g)B²/(x − q)². -/
theorem deriv_hammer_norskov_energy_wrt_band_centre (A B p q x a1 a2 g : ℝ) (hA : 0 < A) (hB : 0 < B) (hp : 0 < p) (hq : 0 < q) (hx : 0 < x)
    (ha1 : 0 < a1) (ha2 : 0 < a2) (hg : 0 < g) (hne : p - x ≠ 0) (hne1 : x - q ≠ 0)
    (hne2 : (p - x) ^ 2 ≠ 0) (hne3 : (x - q) ^ 2 ≠ 0) :
    deriv (fun x ↦ (-4) * (g * A ^ 2 / (p - x) + g * a1 * A) - 2 * ((1 - g) * B ^ 2 / (x - q) + (1 + g) * a2 * B)) x = (-4) * g * A ^ 2 / (p - x) ^ 2 + 2 * (1 - g) * B ^ 2 / (x - q) ^ 2 := by
  have hder : HasDerivAt (fun x ↦ (-4) * (g * A ^ 2 / (p - x) + g * a1 * A) - 2 * ((1 - g) * B ^ 2 / (x - q) + (1 + g) * a2 * B)) _ x :=
    ((((hasDerivAt_const _ (g * A ^ 2)).fun_div ((hasDerivAt_id' _).const_sub p) hne).add_const (g * a1 * A)).const_mul (-4)).fun_sub ((((hasDerivAt_const _ ((1 - g) * B ^ 2)).fun_div ((hasDerivAt_id' _).sub_const q) hne1).add_const ((1 + g) * a2 * B)).const_mul 2)
  rw [hder.deriv]
  ring

end HammerNRskovDBandEnergy
